import Mathlib

/-!
# The levelling transfer function of a wafer scanner

A scanner exposes a wafer of continuous surface height h(y) through a uniformly lit slit of width s, moving along y at constant speed. The stage keeps the least-squares line through h over the slit in the focal plane, without error or lag; tilts are small. For a sinusoidal topography of period P, the defocus of a point, averaged over its whole exposure, is T·h, with transfer function T = 1 − j₀² − 3j₁². The spherical Bessel functions j₀, j₁, j₂ have argument x = πs/P > 0; their values are J0 = sin x/x, J1 = sin x/x² − cos x/x and J2 = 3·J1/x − J0. Derivatives are with respect to x. For general topography the averaged defocus is h(y) − ∫K(r)h(y + rs)dr over −1 ≤ r ≤ 1, where K is the levelling kernel and r the displacement from the point in slit widths.
-/

open Real

namespace TheLevellingTransferFunctionOfA

/-- For x > 0, the derivative of the spherical Bessel function j₀(x) = sin x/x is −j₁(x). -/
theorem deriv_j0_eq_neg_j1 (x J1 : ℝ) (hx : 0 < x) (eJ1 : J1 = sin x / x ^ 2 - cos x / x) :
    deriv (fun x ↦ sin x / x) x = -J1 := by
  subst eJ1
  have hder : HasDerivAt (fun x ↦ sin x / x) _ x :=
    (hasDerivAt_id' _).sin.fun_div (hasDerivAt_id' _) (by positivity)
  rw [hder.deriv]
  field_simp
  ring

/-- For x > 0, the derivative of the spherical Bessel function j₁(x) is (j₀(x) − 2j₂(x))/3. -/
theorem deriv_j1_eq_j0_sub_two_j2_div_three (x J0 J1 J2 : ℝ) (hx : 0 < x) (eJ0 : J0 = sin x / x)
    (eJ1 : J1 = sin x / x ^ 2 - cos x / x) (eJ2 : J2 = 3 * J1 / x - J0) :
    deriv (fun x ↦ sin x / x ^ 2 - cos x / x) x = (J0 - 2 * J2) / 3 := by
  subst eJ2 eJ1 eJ0
  have hder : HasDerivAt (fun x ↦ sin x / x ^ 2 - cos x / x) _ x :=
    ((hasDerivAt_id' _).sin.fun_div ((hasDerivAt_id' _).fun_pow 2) (by positivity)).fun_sub ((hasDerivAt_id' _).cos.fun_div (hasDerivAt_id' _) (by positivity))
  rw [hder.deriv]
  field_simp
  ring

/-- For x > 0, the derivative of the levelling transfer function T = 1 − j₀² − 3j₁² with respect to x is 4j₁j₂. -/
theorem deriv_transfer_function_eq_four_j1_j2 (x J1 J0 J2 : ℝ) (hx : 0 < x) (eJ1 : J1 = sin x / x ^ 2 - cos x / x)
    (eJ0 : J0 = sin x / x) (eJ2 : J2 = 3 * J1 / x - J0) :
    deriv (fun x ↦ 1 - (sin x / x) ^ 2 - 3 * (sin x / x ^ 2 - cos x / x) ^ 2) x = 4 * J1 * J2 := by
  subst eJ2 eJ0 eJ1
  have hder : HasDerivAt (fun x ↦ 1 - (sin x / x) ^ 2 - 3 * (sin x / x ^ 2 - cos x / x) ^ 2) _ x :=
    ((((hasDerivAt_id' _).sin.fun_div (hasDerivAt_id' _) (by positivity)).fun_pow 2).const_sub 1).fun_sub (((((hasDerivAt_id' _).sin.fun_div ((hasDerivAt_id' _).fun_pow 2) (by positivity)).fun_sub ((hasDerivAt_id' _).cos.fun_div (hasDerivAt_id' _) (by positivity))).fun_pow 2).const_mul 3)
  rw [hder.deriv]
  grind

/-- For x > 0, the derivative of x²j₁(x) is x²j₀(x). -/
theorem deriv_sq_mul_j1_eq_sq_mul_j0 (x J0 : ℝ) (hx : 0 < x) (eJ0 : J0 = sin x / x) :
    deriv (fun x ↦ x ^ 2 * (sin x / x ^ 2 - cos x / x)) x = x ^ 2 * J0 := by
  subst eJ0
  have hder : HasDerivAt (fun x ↦ x ^ 2 * (sin x / x ^ 2 - cos x / x)) _ x :=
    ((hasDerivAt_id' _).fun_pow 2).fun_mul (((hasDerivAt_id' _).sin.fun_div ((hasDerivAt_id' _).fun_pow 2) (by positivity)).fun_sub ((hasDerivAt_id' _).cos.fun_div (hasDerivAt_id' _) (by positivity)))
  rw [hder.deriv]
  field_simp
  ring

/-- For x > 0, the derivative of x³j₂(x) is x³j₁(x). -/
theorem deriv_cube_mul_j2_eq_cube_mul_j1 (x J1 : ℝ) (hx : 0 < x) (eJ1 : J1 = sin x / x ^ 2 - cos x / x) :
    deriv (fun x ↦ x ^ 3 * (3 * (sin x / x ^ 2 - cos x / x) / x - sin x / x)) x = x ^ 3 * J1 := by
  subst eJ1
  have hder : HasDerivAt (fun x ↦ x ^ 3 * (3 * (sin x / x ^ 2 - cos x / x) / x - sin x / x)) _ x :=
    ((hasDerivAt_id' _).fun_pow 3).fun_mul ((((((hasDerivAt_id' _).sin.fun_div ((hasDerivAt_id' _).fun_pow 2) (by positivity)).fun_sub ((hasDerivAt_id' _).cos.fun_div (hasDerivAt_id' _) (by positivity))).const_mul 3).fun_div (hasDerivAt_id' _) (by positivity)).fun_sub ((hasDerivAt_id' _).sin.fun_div (hasDerivAt_id' _) (by positivity)))
  rw [hder.deriv]
  field_simp
  ring

/-- The expression (1 − r)(1 − 3r²) + (1 − r)³, which gives the levelling kernel for 0 < r ≤ 1, multiplies out to 2(1 − 2r + r³). -/
theorem levelling_kernel_polynomial_expansion (r : ℝ) (hr : 0 < r) :
    (1 - r) * (1 - 3 * r ^ 2) + (1 - r) ^ 3 = 2 * (1 - 2 * r + r ^ 3) := by
  ring

end TheLevellingTransferFunctionOfA
